import Mathlib

/-!
# Capillary force and equilibrium gap of a spring-held imprint template

A flat template hangs on a linear spring, parallel to a flat substrate, and liquid drops bridge the gap h between them. H is the gap at which the spring balances the template's weight with no liquid present. The drops have fixed total volume v and are taken as thin discs, so they wet an area v/h on each solid. The symbol cc is the surface tension times the sum of the cosines of the two contact angles, and it is positive. To leading order, the pressure in the liquid is below ambient by cc/h, and the gap-dependent wetting energy is −cc·v/h. Forces on the template count as positive when they open the gap. The spring and the weight together exert the force k(H − h), where k is the spring stiffness. This force and the capillary force balance when k·h²(H − h) = cc·v.
-/

open Real

namespace CapillaryForceAndEquilibriumGapOf

/-- The negative derivative of the wetting energy −cc·v/h with respect to the gap h equals minus the pressure deficit cc/h times the wetted area v/h. -/
theorem capillary_force_from_energy_eq_force_from_pressure (h v cc : ℝ) (hh : 0 < h) (hv : 0 < v) (hcc : 0 < cc) :
    -deriv (fun h ↦ (-cc) * v / h) h = (-(cc / h)) * (v / h) := by
  have hder : HasDerivAt (fun h ↦ (-cc) * v / h) _ h :=
    (hasDerivAt_const _ ((-cc) * v)).fun_div (hasDerivAt_id' _) (by positivity)
  rw [hder.deriv]
  ring

/-- The derivative of h²(H − h) with respect to the gap h is h(2H − 3h). -/
theorem deriv_gap_sq_mul_closure (h H : ℝ) (hh : 0 < h) (hH : 0 < H) :
    deriv (fun h ↦ h ^ 2 * (H - h)) h = h * (2 * H - 3 * h) := by
  have hder : HasDerivAt (fun h ↦ h ^ 2 * (H - h)) _ h :=
    ((hasDerivAt_id' _).fun_pow 2).fun_mul ((hasDerivAt_id' _).const_sub H)
  rw [hder.deriv]
  ring

/-- The difference between 4H³/27 and h²(H − h) factors into (h − 2H/3)² times (h + H/3). -/
theorem four_twenty_sevenths_sub_gap_cubic_factorization (h H : ℝ) (hh : 0 < h) (hH : 0 < H) :
    (h - 2 * H / 3) ^ 2 * (h + H / 3) = 4 * H ^ 3 / 27 - h ^ 2 * (H - h) := by
  ring

end CapillaryForceAndEquilibriumGapOf
